import Mathlib

/-!
# Order of H₂ desorption from Si(100) in the dimer pairing model

H₂ desorbs from Si(100), modelled as identical, independent two-site dimers in equilibrium, at a rate proportional to the fraction of full dimers. Turning a full and an empty dimer into two half-filled ones costs the coverage-independent pairing energy ε; xs = exp(−ε/k_BT). With z the activity of an unpaired H atom, empty, half-filled and full dimers have weights 1, 2z and z²/xs, whose sum is Zs. sz is half the fraction of half-filled dimers. The coverage θ (H atoms per site) is written tz or t, and u = 4θ/xs.

The following expressions are taken as given. The desorption order ∂ln(rate)/∂lnθ at fixed temperature is n = 1+1/Q, with Q² = 1+4(1−xs)θ(1−θ)/xs. The dilute order (θ≪1) is n₀ = 1+1/Q₀, with Q₀ = √(1+u). Its first correction in θ at fixed u is δn = (u+4)θ/(2Q₀³).
-/

open Real

namespace OrderOfHDesorptionFromSi

/-- The fraction of empty dimers, 1/Zs, equals 1 − tz − sz. -/
theorem empty_dimer_fraction (z xs Zs sz tz : ℝ) (hz : 0 < z) (hxs : 0 < xs) (eZs : Zs = 1 + 2 * z + z ^ 2 / xs)
    (esz : sz = z / Zs) (etz : tz = (z + z ^ 2 / xs) / Zs) :
    1 / Zs = 1 - tz - sz := by
  subst etz esz eZs
  field_simp
  ring

/-- The square of sz equals xs times the fraction of empty dimers, 1 − tz − sz, times the fraction of full dimers, tz − sz. -/
theorem pairing_equilibrium_relation (z xs Zs sz tz : ℝ) (hz : 0 < z) (hxs : 0 < xs) (eZs : Zs = 1 + 2 * z + z ^ 2 / xs)
    (esz : sz = z / Zs) (etz : tz = (z + z ^ 2 / xs) / Zs) :
    sz ^ 2 = xs * (1 - tz - sz) * (tz - sz) := by
  subst etz esz eZs
  field_simp
  ring

/-- Half the fraction of half-filled dimers, sz, satisfies the quadratic equation (1 − xs)·sz² + xs·sz = xs·tz·(1 − tz) at coverage tz. -/
theorem quadratic_for_half_filled_dimers (z xs Zs sz tz : ℝ) (hz : 0 < z) (hxs : 0 < xs) (eZs : Zs = 1 + 2 * z + z ^ 2 / xs)
    (esz : sz = z / Zs) (etz : tz = (z + z ^ 2 / xs) / Zs) :
    (1 - xs) * sz ^ 2 + xs * sz = xs * tz * (1 - tz) := by
  subst etz esz eZs
  field_simp
  ring

/-- With xs written as 4t/u, Q² equals Q₀² − (u + 4)t + 4t² exactly, where Q₀² = 1 + u and t is the coverage. -/
theorem q_squared_as_polynomial_in_coverage (u t : ℝ) (hu : 0 < u) (ht : 0 < t) :
    1 + 4 * (1 - 4 * t / u) * t * (1 - t) / (4 * t / u) = 1 + u - (u + 4) * t + 4 * t ^ 2 := by
  field_simp
  ring

/-- With u = 4t/xs, the expression (u + 4)t/(2Q₀³) for the first correction δn equals 2t(1 + t/xs)/(1 + 4t/xs)^(3/2). -/
theorem first_correction_in_terms_of_coverage_and_pairing_factor (xs t : ℝ) (hxs : 0 < xs) (ht : 0 < t) :
    (4 * t / xs + 4) * t / (2 * (√(1 + 4 * t / xs)) ^ 3) = 2 * t * (1 + t / xs) / (√(1 + 4 * t / xs)) ^ 3 := by
  ring

/-- The product δn·Q₀, which is the first correction divided by the excess n₀ − 1 = 1/Q₀ of the dilute order over first order, equals t(1 + 3/Q₀²)/2. -/
theorem first_correction_relative_to_excess_order (u t : ℝ) (hu : 0 < u) (ht : 0 < t) :
    (u + 4) * t / (2 * (√(1 + u)) ^ 3) * √(1 + u) = t * (1 + 3 / (1 + u)) / 2 := by
  field_simp
  rw [Real.sq_sqrt (by positivity)]
  ring

/-- The expression 1 + 1/Q for the desorption order, evaluated at coverage θ = 1, equals 2. -/
theorem order_formula_equals_two_at_full_coverage (xs : ℝ) (hxs : 0 < xs) (hne : √(1 + 4 * (1 - xs) * 1 * (1 - 1) / xs) ≠ 0) :
    1 + 1 / √(1 + 4 * (1 - xs) * 1 * (1 - 1) / xs) = 2 := by
  norm_num

end OrderOfHDesorptionFromSi
